import Mathlib

/-!
# Gaussian d orbitals: cubic sets and form factors

Five d orbitals are real quadratic solid harmonics times a Gaussian of exponent a. gA is the s-type Gaussian centred at (Ax, Ay, Az). x, y, z, assumed positive, are position coordinates or, in form factors, components of the wave vector q; r2 = x²+y²+z² and u = q²/(8a).

Pxy, the squared xy harmonic, splits as r2²/5 + r2·Htwo + Hfour, with Htwo and Hfour harmonic of degrees 2 and 4. Ptset and Peset average the squared harmonics over the t₂g and e_g sets. Kcub is the cubic harmonic x⁴+y⁴+z⁴−(3/5)r2², and t is its value at q/|q|.

Form factors (Fourier transforms of normalised densities) have the isotropic part Fiso. Their harmonic expansions are taken as given, including Fiso−(2/3)u²·exp(−u)·t for t₂g and Fiso+u²·exp(−u)·t for e_g. Each e_g orbital has spin weight wv, each t₂g orbital weight 1.
-/

open Real

namespace GaussianDOrbitalsCubicSetsAnd

/-- Differentiating the s-type Gaussian with respect to the centre coordinate Ax multiplies it by 2a(x − Ax). -/
theorem gaussian_deriv_wrt_centre (x y z a Ax Ay Az gA : ℝ) (hx : 0 < x) (hy : 0 < y) (hz : 0 < z) (ha : 0 < a)
    (egA : gA = exp ((-a) * ((x - Ax) ^ 2 + (y - Ay) ^ 2 + (z - Az) ^ 2))) :
    deriv (fun Ax ↦ exp ((-a) * ((x - Ax) ^ 2 + (y - Ay) ^ 2 + (z - Az) ^ 2))) Ax = 2 * a * (x - Ax) * gA := by
  subst egA
  have hder : HasDerivAt (fun Ax ↦ exp ((-a) * ((x - Ax) ^ 2 + (y - Ay) ^ 2 + (z - Az) ^ 2))) _ Ax :=
    ((((((hasDerivAt_id' _).const_sub x).fun_pow 2).add_const ((y - Ay) ^ 2)).add_const ((z - Az) ^ 2)).const_mul (-a)).exp
  rw [hder.deriv]
  ring

/-- For the xy orbital, the isotropic, degree-2 and degree-4 terms of the form factor sum to (1 − 2u·x²/r2)(1 − 2u·y²/r2)·exp(−u), where x, y, z are the components of the wave vector. -/
theorem xy_form_factor_expansion_factorises (x y z u Fiso Htwo Pxy r2 Hfour : ℝ) (hx : 0 < x) (hy : 0 < y) (hz : 0 < z) (hu : 0 < u)
    (eFiso : Fiso = (1 - 4 / 3 * u + 4 / 15 * u ^ 2) * exp (-u))
    (eHtwo : Htwo = (x ^ 2 + y ^ 2 - 2 * z ^ 2) / 7) (ePxy : Pxy = 3 * x ^ 2 * y ^ 2)
    (er2 : r2 = x ^ 2 + y ^ 2 + z ^ 2) (eHfour : Hfour = Pxy - r2 ^ 2 / 5 - r2 * Htwo) :
    Fiso + 4 / 3 * exp (-u) * ((-u) * (7 / 2 - u) * Htwo / r2 + u ^ 2 * Hfour / r2 ^ 2) = (1 - 2 * u * x ^ 2 / r2) * (1 - 2 * u * y ^ 2 / r2) * exp (-u) := by
  subst eHfour er2 ePxy eHtwo eFiso
  field_simp
  ring

/-- The mean square of the two e_g harmonics is half the difference between x⁴ + y⁴ + z⁴ and the mean square of the three t₂g harmonics. -/
theorem eg_mean_square_from_t2g_mean_square (x y z Peset Ptset : ℝ) (hx : 0 < x) (hy : 0 < y) (hz : 0 < z)
    (ePeset : Peset = ((z ^ 2 - (x ^ 2 + y ^ 2) / 2) ^ 2 + (√3 / 2 * (x ^ 2 - y ^ 2)) ^ 2) / 2)
    (ePtset : Ptset = ((√3 * x * y) ^ 2 + (√3 * y * z) ^ 2 + (√3 * x * z) ^ 2) / 3) :
    Peset = (x ^ 4 + y ^ 4 + z ^ 4 - Ptset) / 2 := by
  subst ePtset ePeset
  field_simp
  rw [Real.sq_sqrt (by positivity)]
  ring

/-- The mean square of the t₂g harmonics equals the isotropic term r2²/5 minus half the cubic harmonic Kcub. -/
theorem t2g_mean_square_decomposition (x y z r2 Kcub Ptset : ℝ) (hx : 0 < x) (hy : 0 < y) (hz : 0 < z)
    (er2 : r2 = x ^ 2 + y ^ 2 + z ^ 2)
    (eKcub : Kcub = x ^ 4 + y ^ 4 + z ^ 4 - 3 / 5 * r2 ^ 2)
    (ePtset : Ptset = ((√3 * x * y) ^ 2 + (√3 * y * z) ^ 2 + (√3 * x * z) ^ 2) / 3) :
    Ptset = r2 ^ 2 / 5 - Kcub / 2 := by
  subst ePtset eKcub er2
  field_simp
  rw [Real.sq_sqrt (by positivity)]
  ring

/-- The mean square of the e_g harmonics equals the isotropic term r2²/5 plus three quarters of the cubic harmonic Kcub. -/
theorem eg_mean_square_decomposition (x y z r2 Kcub Peset : ℝ) (hx : 0 < x) (hy : 0 < y) (hz : 0 < z)
    (er2 : r2 = x ^ 2 + y ^ 2 + z ^ 2)
    (eKcub : Kcub = x ^ 4 + y ^ 4 + z ^ 4 - 3 / 5 * r2 ^ 2)
    (ePeset : Peset = ((z ^ 2 - (x ^ 2 + y ^ 2) / 2) ^ 2 + (√3 / 2 * (x ^ 2 - y ^ 2)) ^ 2) / 2) :
    Peset = r2 ^ 2 / 5 + 3 / 4 * Kcub := by
  subst ePeset eKcub er2
  field_simp
  rw [Real.sq_sqrt (by positivity)]
  ring

/-- The squares of the three t₂g and the two e_g harmonics sum to r2², the fourth power of the radius. -/
theorem sum_of_squared_d_harmonics_is_isotropic (x y z Peset Ptset r2 : ℝ) (hx : 0 < x) (hy : 0 < y) (hz : 0 < z)
    (ePeset : Peset = ((z ^ 2 - (x ^ 2 + y ^ 2) / 2) ^ 2 + (√3 / 2 * (x ^ 2 - y ^ 2)) ^ 2) / 2)
    (ePtset : Ptset = ((√3 * x * y) ^ 2 + (√3 * y * z) ^ 2 + (√3 * x * z) ^ 2) / 3)
    (er2 : r2 = x ^ 2 + y ^ 2 + z ^ 2) :
    3 * Ptset + 2 * Peset = r2 ^ 2 := by
  subst er2 ePtset ePeset
  field_simp
  rw [Real.sq_sqrt (by positivity)]
  ring

/-- The average of the t₂g and e_g form factors with weights 3 and 2·wv equals the isotropic part Fiso plus the cubic term [2(wv − 1)/(3 + 2·wv)]·u²·exp(−u)·t. -/
theorem spin_weighted_form_factor (u wv t Fiso : ℝ) (hu : 0 < u) (hwv : 0 < wv)
    (eFiso : Fiso = (1 - 4 / 3 * u + 4 / 15 * u ^ 2) * exp (-u)) :
    (3 * (Fiso - 2 / 3 * u ^ 2 * exp (-u) * t) + 2 * wv * (Fiso + u ^ 2 * exp (-u) * t)) / (3 + 2 * wv) = Fiso + 2 * (wv - 1) / (3 + 2 * wv) * u ^ 2 * exp (-u) * t := by
  subst eFiso
  field_simp
  ring

end GaussianDOrbitalsCubicSetsAnd
